import Mathlib

/-!
# Substrate ramp under a GaN channel: dipole charge and lag voltage

A grounded two-dimensional electron gas lies on three planar layers of equal permittivity ep above a conducting substrate: an undoped GaN channel layer of thickness x1, a carbon-doped layer of thickness x2 and a lower buffer of thickness x3. The outer layers insulate. The middle layer has uniform ohmic conductivity sg and is initially field-free. The substrate potential is −V, with V = rr·t at time t and constant ramp rate rr. Conduction builds up sheet charges −P and +P at the middle layer's upper and lower boundaries.

Ls = x1 + x3 is the blocking thickness, ds = x1 + x2 + x3 the total thickness, fs = x2/ds the carbon-doped fraction, and ts = ep·ds/(sg·Ls) the time constant of charge redistribution. The crossover voltage is rr·ts, and the lag voltage is fs·rr·ts. All parameters are positive.
-/

open Real

namespace SubstrateRampUnderAGanChannel

/-- The expression P = (ep/Ls)·[V − rr·ts·(1 − exp(−V/(rr·ts)))] for the boundary sheet charge, with Ls and ts written out, is zero at V = 0. -/
theorem dipole_charge_vanishes_at_ramp_start (x1 x2 x3 ep sg rr : ℝ) (hx1 : 0 < x1) (hx2 : 0 < x2) (hx3 : 0 < x3) (hep : 0 < ep)
    (hsg : 0 < sg) (hrr : 0 < rr) :
    ep / (x1 + x3) * (0 - rr * (ep * (x1 + x2 + x3) / (sg * (x1 + x3))) * (1 - exp ((-0) / (rr * (ep * (x1 + x2 + x3) / (sg * (x1 + x3))))))) = 0 := by
  norm_num

/-- One minus the carbon-doped fraction of the thickness equals the ratio of the blocking thickness to the total thickness. -/
theorem one_minus_doped_fraction_eq_blocking_fraction (x1 x2 x3 Ls ds fs : ℝ) (hx1 : 0 < x1) (hx2 : 0 < x2) (hx3 : 0 < x3) (eLs : Ls = x1 + x3)
    (eds : ds = x1 + x2 + x3) (efs : fs = x2 / ds) :
    1 - fs = Ls / ds := by
  subst efs eds eLs
  field_simp
  ring

/-- The lag voltage fs·rr·ts equals rr·ep/sg times the ratio of the carbon-doped thickness x2 to the blocking thickness Ls. -/
theorem lag_voltage_in_terms_of_thickness_ratio (x1 x2 x3 ep sg rr Ls ds fs ts : ℝ) (hx1 : 0 < x1) (hx2 : 0 < x2) (hx3 : 0 < x3)
    (hep : 0 < ep) (hsg : 0 < sg) (hrr : 0 < rr) (eLs : Ls = x1 + x3)
    (eds : ds = x1 + x2 + x3) (efs : fs = x2 / ds) (ets : ts = ep * ds / (sg * Ls)) :
    fs * rr * ts = rr * ep / sg * x2 / Ls := by
  subst ets efs eds eLs
  field_simp

end SubstrateRampUnderAGanChannel
